import Mathlib

/-!
# Deflection of an ion at constant axial speed in a charged contact hole

A singly charged positive ion enters a cylindrical contact hole along its axis with kinetic energy e·Vs, where e is the elementary charge and Vs a voltage. The hole has diameter ds and aspect ratio As, so its depth is As·ds and its radius ds/2. Wall charge makes one side more positive than the opposite side by the voltage Us, giving a uniform transverse field Us/ds. These four parameters are positive. The motion is nonrelativistic and collisionless. The axial speed is taken as constant, which holds when there is no axial field, that is, when the floor is at the same potential as the mouth. At depth zs below the mouth, the transverse displacement is then Us·zs²/(4·Vs·ds). The theorems take this parabola as given.
-/

open Real

namespace DeflectionOfAnIonAtConstant

/-- For an ion of constant axial speed and a wall potential difference of 2·Vs/As², the transverse displacement at the floor depth As·ds equals the hole radius ds/2. -/
theorem constant_speed_displacement_at_threshold_eq_radius (ds Vs As : ℝ) (hds : 0 < ds) (hVs : 0 < Vs) (hAs : 0 < As) :
    2 * Vs / As ^ 2 * (As * ds) ^ 2 / (4 * Vs * ds) = ds / 2 := by
  field_simp
  ring

/-- For an ion of constant axial speed, the derivative of the transverse displacement with respect to the depth zs equals Us·As/(2·Vs) at the floor depth As·ds. -/
theorem constant_speed_path_slope_at_floor_depth (ds Us Vs As : ℝ) (hds : 0 < ds) (hUs : 0 < Us) (hVs : 0 < Vs) (hAs : 0 < As) :
    deriv (fun zs ↦ Us * zs ^ 2 / (4 * Vs * ds)) (As * ds) = Us * As / (2 * Vs) := by
  have hder : HasDerivAt (fun zs ↦ Us * zs ^ 2 / (4 * Vs * ds)) _ (As * ds) :=
    (((hasDerivAt_id' _).fun_pow 2).const_mul Us).div_const (4 * Vs * ds)
  rw [hder.deriv]
  field_simp
  ring

end DeflectionOfAnIonAtConstant
